import Mathlib

/-!
# Hydrogen desorption from Ni(111): coverage decay and activation energy

Hydrogen atoms on Ni(111) pair and leave as H₂ at a fixed temperature. The atoms are taken as randomly placed on equivalent sites, with a rate constant independent of coverage, no return of H₂ and no exchange with the bulk. The coverage θ, in adsorbed H atoms per surface Ni atom, then obeys dθ/dt = −kk·θ². Here kk is the rate constant counting atoms lost, th0 the coverage at time zero and tt the annealing time. The coverage at tt is th0 / (1 + kk·th0·tt).

Rate constants at two absolute temperatures p and q give the activation energy E = r / (1/p − 1/q), by an Arrhenius law with constant E and prefactor. Here r is the Boltzmann constant times the natural logarithm of the rate constant at q divided by that at p. An offset common to both temperatures is called d.
-/

open Real

namespace HydrogenDesorptionFromNiCoverageDecay

/-- The time derivative of the coverage th0 / (1 + kk·th0·tt) is −kk times the square of that coverage. -/
theorem coverage_satisfies_second_order_rate_law (th0 kk tt : ℝ) (hth0 : 0 < th0) (hkk : 0 < kk) (htt : 0 < tt) :
    deriv (fun tt ↦ th0 / (1 + kk * th0 * tt)) tt = (-kk) * (th0 / (1 + kk * th0 * tt)) ^ 2 := by
  have hder : HasDerivAt (fun tt ↦ th0 / (1 + kk * th0 * tt)) _ tt :=
    (hasDerivAt_const _ th0).fun_div (((hasDerivAt_id' _).const_mul (kk * th0)).const_add 1) (by positivity)
  rw [hder.deriv]
  field_simp
  ring

/-- The derivative of the coverage at time tt with respect to the starting coverage th0 is 1 / (1 + kk·th0·tt)². -/
theorem sensitivity_of_coverage_to_starting_coverage (th0 kk tt : ℝ) (hth0 : 0 < th0) (hkk : 0 < kk) (htt : 0 < tt) :
    deriv (fun th0 ↦ th0 / (1 + kk * th0 * tt)) th0 = 1 / (1 + kk * th0 * tt) ^ 2 := by
  have hder : HasDerivAt (fun th0 ↦ th0 / (1 + kk * th0 * tt)) _ th0 :=
    (hasDerivAt_id' _).fun_div ((((hasDerivAt_id' _).const_mul kk).mul_const tt).const_add 1) (by positivity)
  rw [hder.deriv]
  ring

/-- With r held fixed, the derivative of the inferred activation energy with respect to a common temperature offset d, at d = 0, is the activation energy times (1/p + 1/q). -/
theorem activation_energy_derivative_common_temperature_offset (p q r : ℝ) (hp : 0 < p) (hq : 0 < q) (hr : 0 < r) (hne : 1 / (p + 0) - 1 / (q + 0) ≠ 0)
    (hne1 : p + 0 ≠ 0) (hne2 : q + 0 ≠ 0) (hne3 : 1 / p - 1 / q ≠ 0) :
    deriv (fun d ↦ r / (1 / (p + d) - 1 / (q + d))) 0 = r / (1 / p - 1 / q) * (1 / p + 1 / q) := by
  have hder : HasDerivAt (fun d ↦ r / (1 / (p + d) - 1 / (q + d))) _ 0 :=
    (hasDerivAt_const _ r).fun_div (((hasDerivAt_const _ 1).fun_div ((hasDerivAt_id' _).const_add p) (by positivity)).fun_sub ((hasDerivAt_const _ 1).fun_div ((hasDerivAt_id' _).const_add q) (by positivity))) (by positivity)
  rw [hder.deriv]
  grind

/-- With q and r held fixed, the derivative of the inferred activation energy with respect to the temperature p is the activation energy divided by p²·(1/p − 1/q). -/
theorem activation_energy_derivative_single_temperature (p q r : ℝ) (hp : 0 < p) (hq : 0 < q) (hr : 0 < r) (hne : 1 / p - 1 / q ≠ 0)
    (hne1 : p ^ 2 * (1 / p - 1 / q) ≠ 0) :
    deriv (fun p ↦ r / (1 / p - 1 / q)) p = r / (1 / p - 1 / q) / (p ^ 2 * (1 / p - 1 / q)) := by
  have hder : HasDerivAt (fun p ↦ r / (1 / p - 1 / q)) _ p :=
    (hasDerivAt_const _ r).fun_div (((hasDerivAt_const _ 1).fun_div (hasDerivAt_id' _) (by positivity)).sub_const (1 / q)) hne
  rw [hder.deriv]
  field_simp
  ring

end HydrogenDesorptionFromNiCoverageDecay
